import Mathlib

/-!
# Interdiffusion under stress: Darken and Nernst–Planck coefficients and creep relaxation

A crystal of species A and B, weakly modulated in composition along z, interdiffuses on a rigid substrate. The species mix ideally and have equal atomic volume om. Unequal diffusivities make layers gain or lose lattice sites, creating in-plane stress sgm (tension positive), which creep relaxes; in-plane elastic, site-growth and creep strains sum to zero.

xa and xb = 1 − xa are the mean atomic fractions, da and db the intrinsic diffusivities, dl = da − db, dm = xa·da + xb·db. The interdiffusion coefficient is dd = xb·da + xa·db (Darken) without stress, and dn = da·db/dm (Nernst–Planck) when stress cancels the net atomic flux. yy is the biaxial modulus, vis the shear viscosity, kt Boltzmann's constant times temperature, k the modulation's wave number (2π/period), s time, and thd the time derivative of a layer's fractional increase in sites.
-/

open Real

namespace InterdiffusionUnderStressDarkenAndNernst

/-- For a constant positive site-growth rate thd, the in-plane stress sgm = −2·vis·thd·(1 − exp(−s/τ)), with τ = 6·vis/yy, satisfies the in-plane strain-rate balance (d sgm/ds)/yy + sgm/(6·vis) = −thd/3 at times s > 0. -/
theorem stress_at_constant_site_growth_satisfies_strain_rate_balance (s yy vis thd sgm : ℝ) (hs : 0 < s) (hyy : 0 < yy) (hvis : 0 < vis) (hthd : 0 < thd)
    (esgm : sgm = (-(3 / 2)) * (2 * yy / 9) * thd * (6 * vis / yy) * (1 - exp ((-s) * yy / (6 * vis)))) :
    deriv (fun s ↦ (-(3 / 2)) * (2 * yy / 9) * thd * (6 * vis / yy) * (1 - exp ((-s) * yy / (6 * vis)))) s / yy + sgm / (6 * vis) = (-thd) / 3 := by
  subst esgm
  have hder : HasDerivAt (fun s ↦ (-(3 / 2)) * (2 * yy / 9) * thd * (6 * vis / yy) * (1 - exp ((-s) * yy / (6 * vis)))) _ s :=
    ((((hasDerivAt_id' _).fun_neg.mul_const yy).div_const (6 * vis)).exp.const_sub 1).const_mul ((-(3 / 2)) * (2 * yy / 9) * thd * (6 * vis / yy))
  rw [hder.deriv]
  field_simp
  ring

/-- The Nernst–Planck coefficient is the harmonic mean of the intrinsic diffusivities da and db with weights xb and xa respectively: 1/dn = xb/da + xa/db. -/
theorem nernst_planck_coefficient_is_weighted_harmonic_mean (xa da db xb dm dn : ℝ) (hxa : 0 < xa) (hda : 0 < da) (hdb : 0 < db) (hne : dm ≠ 0)
    (hne1 : dn ≠ 0) (exb : xb = 1 - xa) (edm : dm = xa * da + xb * db)
    (edn : dn = da * db / dm) :
    1 / dn = xb / da + xa / db := by
  subst edn edm exb
  field_simp
  ring

/-- The Darken coefficient minus the Nernst–Planck coefficient equals xa·xb·dl²/dm, where dl is the difference of the intrinsic diffusivities. -/
theorem darken_minus_nernst_planck_coefficient (xa da db xb dd dl dm dn : ℝ) (hxa : 0 < xa) (hda : 0 < da) (hdb : 0 < db) (hne : dm ≠ 0)
    (exb : xb = 1 - xa) (edd : dd = xb * da + xa * db) (edl : dl = da - db)
    (edm : dm = xa * da + xb * db) (edn : dn = da * db / dm) :
    dd - dn = xa * xb * dl ^ 2 / dm := by
  subst edn edm edl edd exb
  field_simp
  ring

/-- With S = 2·yy·om/(9·kt) and τ = 6·vis/yy, the ratio of the pressure relaxation rate by creep, 1/τ, to that by diffusion, S·dm·k², equals 1/(k²·ℓ²). Here ℓ² = 4·vis·om·dm/(3·kt), which does not contain the biaxial modulus. -/
theorem biaxial_modulus_cancels_from_creep_to_diffusion_rate_ratio (xa da db k yy vis om kt xb dm : ℝ) (hxa : 0 < xa) (hda : 0 < da) (hdb : 0 < db)
    (hk : 0 < k) (hyy : 0 < yy) (hvis : 0 < vis) (hom : 0 < om) (hkt : 0 < kt)
    (hne : 2 * yy * om / (9 * kt) * dm * k ^ 2 * (6 * vis / yy) ≠ 0)
    (hne1 : k ^ 2 * 4 * vis * om * dm / (3 * kt) ≠ 0) (exb : xb = 1 - xa)
    (edm : dm = xa * da + xb * db) :
    1 / (2 * yy * om / (9 * kt) * dm * k ^ 2 * (6 * vis / yy)) = 1 / (k ^ 2 * 4 * vis * om * dm / (3 * kt)) := by
  subst edm exb
  field_simp
  ring

end InterdiffusionUnderStressDarkenAndNernst
